import Mathlib

/-!
# Reuss and Voigt diffraction elastic constants of a cubic polycrystal

A linearly elastic, single-phase polycrystal has randomly oriented cubic grains. Diffraction from the {hkl} planes measures the strain ε = S₁ tr σ + X σₙ, where σ is the mean stress, σₙ its normal component along the scattering vector, and X = S₂/2.

The symbols p and q are the crystal's shear moduli: p = C′ = (c₁₁ − c₁₂)/2 and q = c₄₄. The symbol g is the reflection's orientation factor Γ = (h²k² + k²l² + l²h²)/(h² + k² + l²)². All three are assumed positive.

The symbols xr and xv are the values of X in the Reuss model (equal stress in all grains) and the Voigt model (equal strain). Their formulas are taken as premises: xr = (1 − 3g)/(2p) + 3g/(2q) and xv = 5/[2(2p + 3q)].
-/

open Real

namespace ReussAndVoigtDiffractionElasticConstants

/-- For a reflection with Γ > 0, the Reuss value of X minus the Voigt value equals −3s₀(Γ − Γ*), where s₀ = 1/(2C′) − 1/(2c₄₄) is the elastic anisotropy and Γ* = c₄₄/(2C′ + 3c₄₄). -/
theorem reuss_minus_voigt_factorization (p q g xr xv : ℝ) (hp : 0 < p) (hq : 0 < q) (hg : 0 < g)
    (exr : xr = (1 - 3 * g) / (2 * p) + 3 * g / (2 * q))
    (exv : xv = 5 / (2 * (2 * p + 3 * q))) :
    xr - xv = (-3) * (1 / (2 * p) - 1 / (2 * q)) * (g - q / (2 * p + 3 * q)) := by
  subst exv exr
  field_simp
  ring

/-- When c₄₄ = C′, the Reuss expression for X equals 1/(2C′) for every Γ > 0. -/
theorem reuss_constant_at_equal_shear_moduli (p g : ℝ) (hp : 0 < p) (hg : 0 < g) :
    (1 - 3 * g) / (2 * p) + 3 * g / (2 * p) = 1 / (2 * p) := by
  ring

/-- When c₄₄ = C′, the Voigt expression for X equals 1/(2C′). -/
theorem voigt_constant_at_equal_shear_moduli (p : ℝ) (hp : 0 < p) :
    5 / (2 * (2 * p + 3 * p)) = 1 / (2 * p) := by
  ring

end ReussAndVoigtDiffractionElasticConstants
